import Mathlib

/-!
# Mixing energy and chemical potentials in a regular solid solution InAs₁₋ₓSbₓ

In the solid alloy InAs₁₋ₓSbₓ, As and Sb atoms occupy the group V sites at random, with antimony fraction x. Each group V site has z nearest sites on its own sublattice. The energies of an As–As, an Sb–Sb and an As–Sb pair are eA, eB and eM, all taken as positive.

The solid contains nA moles of InAs and nB moles of InSb. Its Gibbs energy, divided by RT, is that of a regular solution: the contributions of the pure binaries, ideal mixing terms and an interaction term. Here gA and gB are the molar Gibbs energies of pure InAs and pure InSb divided by RT, and w is the molar interaction parameter divided by RT. These three are also taken as positive.
-/

open Real

namespace MixingEnergyAndChemicalPotentialsIn

/-- The pair energy per group V site under random occupation equals the energy of the unmixed binaries plus a mixing term proportional to x(1 − x). The coefficient of the mixing term is z times the difference between the As–Sb pair energy and the mean of the As–As and Sb–Sb pair energies. -/
theorem pair_energy_eq_unmixed_add_mixing (x eA eB eM z : ℝ) (hx : 0 < x) (heA : 0 < eA) (heB : 0 < eB) (heM : 0 < eM) (hz : 0 < z) :
    z / 2 * ((1 - x) ^ 2 * eA + x ^ 2 * eB + 2 * x * (1 - x) * eM) = z / 2 * ((1 - x) * eA + x * eB) + z * (eM - (eA + eB) / 2) * x * (1 - x) := by
  ring

/-- The derivative of the Gibbs energy over RT with respect to the amount of InSb, at a fixed amount of InAs, is gB plus the logarithm of the InSb mole fraction plus w times the square of the InAs mole fraction. This is the chemical potential of InSb divided by RT. -/
theorem chemical_potential_insb (w nA nB gA gB : ℝ) (hw : 0 < w) (hnA : 0 < nA) (hnB : 0 < nB) (hgA : 0 < gA)
    (hgB : 0 < gB) :
    deriv (fun nB ↦ nA * gA + nB * gB + nA * log (nA / (nA + nB)) + nB * log (nB / (nA + nB)) + w * nA * nB / (nA + nB)) nB = gB + log (nB / (nA + nB)) + w * (nA / (nA + nB)) ^ 2 := by
  have hder : HasDerivAt (fun nB ↦ nA * gA + nB * gB + nA * log (nA / (nA + nB)) + nB * log (nB / (nA + nB)) + w * nA * nB / (nA + nB)) _ nB :=
    (((((hasDerivAt_id' _).mul_const gB).const_add (nA * gA)).fun_add ((((hasDerivAt_const _ nA).fun_div ((hasDerivAt_id' _).const_add nA) (by positivity)).log (by positivity)).const_mul nA)).fun_add ((hasDerivAt_id' _).fun_mul (((hasDerivAt_id' _).fun_div ((hasDerivAt_id' _).const_add nA) (by positivity)).log (by positivity)))).fun_add (((hasDerivAt_id' _).const_mul (w * nA)).fun_div ((hasDerivAt_id' _).const_add nA) (by positivity))
  rw [hder.deriv]
  field_simp
  ring

/-- The derivative of the Gibbs energy over RT with respect to the amount of InAs, at a fixed amount of InSb, is gA plus the logarithm of the InAs mole fraction plus w times the square of the InSb mole fraction. This is the chemical potential of InAs divided by RT. -/
theorem chemical_potential_inas (w nA nB gA gB : ℝ) (hw : 0 < w) (hnA : 0 < nA) (hnB : 0 < nB) (hgA : 0 < gA)
    (hgB : 0 < gB) :
    deriv (fun nA ↦ nA * gA + nB * gB + nA * log (nA / (nA + nB)) + nB * log (nB / (nA + nB)) + w * nA * nB / (nA + nB)) nA = gA + log (nA / (nA + nB)) + w * (nB / (nA + nB)) ^ 2 := by
  have hder : HasDerivAt (fun nA ↦ nA * gA + nB * gB + nA * log (nA / (nA + nB)) + nB * log (nB / (nA + nB)) + w * nA * nB / (nA + nB)) _ nA :=
    (((((hasDerivAt_id' _).mul_const gA).add_const (nB * gB)).fun_add ((hasDerivAt_id' _).fun_mul (((hasDerivAt_id' _).fun_div ((hasDerivAt_id' _).add_const nB) (by positivity)).log (by positivity)))).fun_add ((((hasDerivAt_const _ nB).fun_div ((hasDerivAt_id' _).add_const nB) (by positivity)).log (by positivity)).const_mul nB)).fun_add ((((hasDerivAt_id' _).const_mul w).mul_const nB).fun_div ((hasDerivAt_id' _).add_const nB) (by positivity))
  rw [hder.deriv]
  field_simp
  ring

end MixingEnergyAndChemicalPotentialsIn
